import Mathlib

/-!
# Surface composition and yield in SiGe etching

A SiGe film with Ge atomic fraction y is etched by chlorine atoms and Ar ions under constant conditions. Each component leaves the surface layer at a rate proportional to its fraction among the layer's semiconductor atoms. The layer keeps a constant number of these atoms, and each removed atom is replaced by one from the film, which is Ge with fraction y.

The component yields, in atoms removed per ion and per unit surface fraction, are a for Si and b for Ge. The abbreviation ds stands for y·a + (1 − y)·b, and ths = y·a/ds is the steady Ge fraction of the layer. The variable x is the number of ions received per semiconductor atom of the layer, and tht is the layer's Ge fraction at x, for a surface that starts with the film composition. The factor k multiplies both component yields.
-/

open Real

namespace SurfaceCompositionAndYieldInSige

/-- At the steady Ge fraction, the Ge/Si ratio of the surface layer equals the Ge/Si ratio of the film times the Si yield divided by the Ge yield. -/
theorem steady_surface_ge_si_ratio (y a b ds ths : ℝ) (hy : 0 < y) (ha : 0 < a) (hb : 0 < b) (hne : ds ≠ 0)
    (hne1 : 1 - ths ≠ 0) (hne2 : 1 - y ≠ 0) (eds : ds = y * a + (1 - y) * b)
    (eths : ths = y * a / ds) :
    ths / (1 - ths) = y / (1 - y) * a / b := by
  subst eths eds
  field_simp
  ring

/-- At the steady Ge fraction of the surface layer, the total yield is the harmonic mean of the two component yields, weighted with the film composition. -/
theorem steady_total_yield_eq_harmonic_mean (y a b ds ths : ℝ) (hy : 0 < y) (ha : 0 < a) (hb : 0 < b) (hne : ds ≠ 0)
    (hne1 : y / b + (1 - y) / a ≠ 0) (eds : ds = y * a + (1 - y) * b)
    (eths : ths = y * a / ds) :
    b * ths + a * (1 - ths) = 1 / (y / b + (1 - y) / a) := by
  subst eths eds
  grind

/-- The total yield of a surface with the film composition exceeds the steady yield by y(1 − y)(b − a)²/ds. -/
theorem fresh_yield_sub_steady_yield (y a b ds : ℝ) (hy : 0 < y) (ha : 0 < a) (hb : 0 < b) (hne : y / b + (1 - y) / a ≠ 0)
    (hne1 : ds ≠ 0) (eds : ds = y * a + (1 - y) * b) :
    y * b + (1 - y) * a - 1 / (y / b + (1 - y) / a) = y * (1 - y) * (b - a) ^ 2 / ds := by
  subst eds
  grind

/-- A Ge surface fraction that relaxes exponentially in x from the film value towards the steady value satisfies the Ge balance of the layer: its derivative with respect to x is the Ge supplied minus the Ge removed, per ion. -/
theorem exponential_relaxation_satisfies_ge_balance (y a b x ds ths tht : ℝ) (hy : 0 < y) (ha : 0 < a) (hb : 0 < b) (hx : 0 < x)
    (hne : ds ≠ 0) (hne1 : y * a + (1 - y) * b ≠ 0) (eds : ds = y * a + (1 - y) * b)
    (eths : ths = y * a / ds) (etht : tht = ths + (y - ths) * exp ((-ds) * x)) :
    deriv (fun x ↦ y * a / (y * a + (1 - y) * b) + (y - y * a / (y * a + (1 - y) * b)) * exp ((-(y * a + (1 - y) * b)) * x)) x = y * (b * tht + a * (1 - tht)) - b * tht := by
  subst etht eths eds
  have hder : HasDerivAt (fun x ↦ y * a / (y * a + (1 - y) * b) + (y - y * a / (y * a + (1 - y) * b)) * exp ((-(y * a + (1 - y) * b)) * x)) _ x :=
    (((hasDerivAt_id' _).const_mul (-(y * a + (1 - y) * b))).exp.const_mul (y - y * a / (y * a + (1 - y) * b))).const_add (y * a / (y * a + (1 - y) * b))
  rw [hder.deriv]
  field_simp
  ring

/-- Multiplying both component yields by the same factor k multiplies the steady total yield by k. -/
theorem steady_yield_scales_with_common_factor (y a b k : ℝ) (hy : 0 < y) (ha : 0 < a) (hb : 0 < b) (hk : 0 < k)
    (hne : y / (k * b) + (1 - y) / (k * a) ≠ 0) (hne1 : y / b + (1 - y) / a ≠ 0) :
    1 / (y / (k * b) + (1 - y) / (k * a)) = k / (y / b + (1 - y) / a) := by
  field_simp

end SurfaceCompositionAndYieldInSige
